import Mathlib

/-!
# Access and pull-up currents in a static memory cell written with a negative bit line

A six-transistor static memory cell has a node at voltage v that is being written low. The access transistor, with its gate at the supply voltage, draws current from the node to a bit line at −w, while the p-channel pull-up, with its gate at ground, feeds current into the node. Both transistors follow the square law with the same constant threshold magnitude t, and both are in the triode region. All voltages refer to ground. The symbol u is the supply voltage minus the threshold magnitude, and r is the strength of the pull-up divided by that of the access transistor, where strength is mobility times gate capacitance per area times width over length.
-/

open Real

namespace AccessAndPullUpCurrentsIn

/-- The triode expression for the access current divided by the access strength, with gate overdrive u + w and drain-source voltage v + w, equals half the difference of the squares of u + w and u − v. -/
theorem access_triode_current_eq_difference_of_squares (u w v : ℝ) (hu : 0 < u) (hw : 0 < w) (hv : 0 < v) :
    (u + w) * (v + w) - (v + w) ^ 2 / 2 = ((u + w) ^ 2 - (u - v) ^ 2) / 2 := by
  ring

/-- The derivative of the triode access current, divided by the access strength, with respect to the node voltage v is u − v. -/
theorem deriv_access_current_wrt_node_voltage (u w v : ℝ) (hu : 0 < u) (hw : 0 < w) (hv : 0 < v) :
    deriv (fun v ↦ ((u + w) ^ 2 - (u - v) ^ 2) / 2) v = u - v := by
  have hder : HasDerivAt (fun v ↦ ((u + w) ^ 2 - (u - v) ^ 2) / 2) _ v :=
    ((((hasDerivAt_id' _).const_sub u).fun_pow 2).const_sub ((u + w) ^ 2)).div_const 2
  rw [hder.deriv]
  ring

/-- Twice the difference between the triode access current and the triode pull-up current, divided by the access strength, equals the negative of a quadratic expression in the node voltage v with leading coefficient 1 − r. -/
theorem triode_current_difference_eq_neg_quadratic (u w v t r : ℝ) (hu : 0 < u) (hw : 0 < w) (hv : 0 < v) (ht : 0 < t) (hr : 0 < r) :
    (u + w) ^ 2 - (u - v) ^ 2 - r * (u ^ 2 - (v - t) ^ 2) = -((1 - r) * v ^ 2 - 2 * (u - r * t) * v + u ^ 2 - (u + w) ^ 2 + r * (u ^ 2 - t ^ 2)) := by
  ring

end AccessAndPullUpCurrentsIn
